import Mathlib

/-!
# Acid gradient and log-slope after a sensitised flood exposure

An extreme-ultraviolet exposure leaves a net acid concentration hs > 0 in a resist. A uniform flood exposure then converts photoacid generator (PAG), initially at uniform concentration Ps, into acid, one for one. The rate is kk·sg·hs times the remaining PAG concentration, where kk is a rate constant and sg·hs is the sensitiser concentration, constant during the flood. Nothing diffuses. With t the time into the flood and bs = kk·sg·(flood duration), the total acid afterwards is H = hs + Ps·(1 − exp(−bs·hs)). A further quencher may then remove a uniform concentration qs. All these quantities are positive.

The gradient and log-slope of a concentration c along position x are |dc/dx| and |d ln c/dx|. By the chain rule, the flood multiplies them by dH/dhs and hs·d(ln H)/dhs respectively. The comments abbreviate q* = Ps·(1 − (1 + bs·hs)·exp(−bs·hs)).
-/

open Real

namespace AcidGradientAndLogSlopeAfter

/-- The PAG concentration p = Ps·exp(−kk·sg·hs·t) satisfies the rate law dp/dt = −kk·sg·hs·p. -/
theorem remaining_pag_satisfies_rate_law (hs Ps kk sg t : ℝ) (hhs : 0 < hs) (hPs : 0 < Ps) (hkk : 0 < kk) (hsg : 0 < sg)
    (ht : 0 < t) :
    deriv (fun t ↦ Ps * exp ((-kk) * sg * hs * t)) t = (-kk) * sg * hs * Ps * exp ((-kk) * sg * hs * t) := by
  have hder : HasDerivAt (fun t ↦ Ps * exp ((-kk) * sg * hs * t)) _ t :=
    ((hasDerivAt_id' _).const_mul ((-kk) * sg * hs)).exp.const_mul Ps
  rw [hder.deriv]
  ring

/-- The gradient factor of the flood, the derivative of the total acid H with respect to the initial acid hs, equals 1 + Ps·bs·exp(−bs·hs). -/
theorem gradient_factor_after_flood (hs Ps bs : ℝ) (hhs : 0 < hs) (hPs : 0 < Ps) (hbs : 0 < bs) :
    deriv (fun hs ↦ hs + Ps * (1 - exp ((-bs) * hs))) hs = 1 + Ps * bs * exp ((-bs) * hs) := by
  have hder : HasDerivAt (fun hs ↦ hs + Ps * (1 - exp ((-bs) * hs))) _ hs :=
    (hasDerivAt_id' _).fun_add ((((hasDerivAt_id' _).const_mul (-bs)).exp.const_sub 1).const_mul Ps)
  rw [hder.deriv]
  ring

/-- For nonzero total acid H, the log-slope factor of the flood, hs·d(ln H)/dhs, equals 1 − q*/H. -/
theorem log_slope_factor_after_flood (hs Ps bs : ℝ) (hhs : 0 < hs) (hPs : 0 < Ps) (hbs : 0 < bs)
    (hne : hs + Ps * (1 - exp ((-bs) * hs)) ≠ 0) :
    hs * deriv (fun hs ↦ log (hs + Ps * (1 - exp ((-bs) * hs)))) hs = 1 - Ps * (1 - (1 + bs * hs) * exp ((-bs) * hs)) / (hs + Ps * (1 - exp ((-bs) * hs))) := by
  have hder : HasDerivAt (fun hs ↦ log (hs + Ps * (1 - exp ((-bs) * hs)))) _ hs :=
    ((hasDerivAt_id' _).fun_add ((((hasDerivAt_id' _).const_mul (-bs)).exp.const_sub 1).const_mul Ps)).log hne
  rw [hder.deriv]
  grind

/-- After a further quencher removes qs, with H − qs nonzero, the log-slope factor hs·d(ln(H − qs))/dhs equals (H − q*)/(H − qs). -/
theorem log_slope_factor_after_further_quenching (hs Ps bs qs : ℝ) (hhs : 0 < hs) (hPs : 0 < Ps) (hbs : 0 < bs) (hqs : 0 < qs)
    (hne : hs + Ps * (1 - exp ((-bs) * hs)) - qs ≠ 0) :
    hs * deriv (fun hs ↦ log (hs + Ps * (1 - exp ((-bs) * hs)) - qs)) hs = (hs + Ps * (1 - exp ((-bs) * hs)) - Ps * (1 - (1 + bs * hs) * exp ((-bs) * hs))) / (hs + Ps * (1 - exp ((-bs) * hs)) - qs) := by
  have hder : HasDerivAt (fun hs ↦ log (hs + Ps * (1 - exp ((-bs) * hs)) - qs)) _ hs :=
    (((hasDerivAt_id' _).fun_add ((((hasDerivAt_id' _).const_mul (-bs)).exp.const_sub 1).const_mul Ps)).sub_const qs).log hne
  rw [hder.deriv]
  ring

/-- The derivative with respect to hs of −H/hs, the negative of the ratio of total to initial acid, equals q*/hs². -/
theorem deriv_of_negative_total_to_initial_acid_ratio (hs Ps bs : ℝ) (hhs : 0 < hs) (hPs : 0 < Ps) (hbs : 0 < bs) :
    deriv (fun hs ↦ (-(hs + Ps * (1 - exp ((-bs) * hs)))) / hs) hs = Ps * (1 - (1 + bs * hs) * exp ((-bs) * hs)) / hs ^ 2 := by
  have hder : HasDerivAt (fun hs ↦ (-(hs + Ps * (1 - exp ((-bs) * hs)))) / hs) _ hs :=
    ((hasDerivAt_id' _).fun_add ((((hasDerivAt_id' _).const_mul (-bs)).exp.const_sub 1).const_mul Ps)).fun_neg.fun_div (hasDerivAt_id' _) (by positivity)
  rw [hder.deriv]
  ring

end AcidGradientAndLogSlopeAfter
